import Mathlib

/-!
# Coverage of a surface during a gas dose with site-blocked sticking

A gas such as NH₃ strikes a flat surface with equivalent adsorption sites at a constant rate. A molecule can stick only if it strikes an empty site, and adsorbed molecules do not desorb. The gas and surface temperatures are fixed.

Na is the number of sites per unit area, Ja the number of molecules striking unit area per unit time, and sa the probability that a molecule striking an empty site sticks. The time since the start of the dose is ta. The coverage is the fraction of sites that are not empty: th0 is its value at the start, and cov its value at time ta when each adsorbed molecule occupies one site. If each adsorbed molecule instead blocks q sites, covq is the coverage at time ta for an initially clean surface.
-/

open Real

namespace CoverageOfASurfaceDuringA

/-- The coverage 1 − (1 − th0)·exp(−sa·Ja·ta/Na) satisfies the balance of adsorbed molecules: Na times its time derivative equals sa·Ja times the fraction of empty sites. -/
theorem coverage_satisfies_site_balance (ta sa Na Ja th0 cov : ℝ) (hta : 0 < ta) (hsa : 0 < sa) (hNa : 0 < Na) (hJa : 0 < Ja)
    (hth0 : 0 < th0) (ecov : cov = 1 - (1 - th0) * exp ((-sa) * Ja * ta / Na)) :
    Na * deriv (fun ta ↦ 1 - (1 - th0) * exp ((-sa) * Ja * ta / Na)) ta = sa * Ja * (1 - cov) := by
  subst ecov
  have hder : HasDerivAt (fun ta ↦ 1 - (1 - th0) * exp ((-sa) * Ja * ta / Na)) _ ta :=
    ((((hasDerivAt_id' _).const_mul ((-sa) * Ja)).div_const Na).exp.const_mul (1 - th0)).const_sub 1
  rw [hder.deriv]
  field_simp
  ring

/-- At time zero, the exponential coverage formula gives the initial coverage th0. -/
theorem coverage_at_time_zero_eq_initial_coverage (sa Na Ja th0 : ℝ) (hsa : 0 < sa) (hNa : 0 < Na) (hJa : 0 < Ja) (hth0 : 0 < th0) :
    1 - (1 - th0) * exp ((-sa) * Ja * 0 / Na) = th0 := by
  norm_num

/-- The coverage 1 − exp(−q·sa·Ja·ta/Na) satisfies the balance equation for molecules that each block q sites: Na times its time derivative equals q·sa·Ja times the fraction of empty sites. -/
theorem coverage_satisfies_balance_with_q_blocked_sites (ta sa Na Ja q covq : ℝ) (hta : 0 < ta) (hsa : 0 < sa) (hNa : 0 < Na) (hJa : 0 < Ja)
    (hq : 0 < q) (ecovq : covq = 1 - exp ((-q) * sa * Ja * ta / Na)) :
    Na * deriv (fun ta ↦ 1 - exp ((-q) * sa * Ja * ta / Na)) ta = q * sa * Ja * (1 - covq) := by
  subst ecovq
  have hder : HasDerivAt (fun ta ↦ 1 - exp ((-q) * sa * Ja * ta / Na)) _ ta :=
    (((hasDerivAt_id' _).const_mul ((-q) * sa * Ja)).div_const Na).exp.const_sub 1
  rw [hder.deriv]
  field_simp
  ring

end CoverageOfASurfaceDuringA
